import Mathlib

/-!
# Hydrogen passivation of a polysilicon channel from its two ends

A plasma holds mobile hydrogen at constant concentration Cc at both ends of an initially hydrogen-free polysilicon channel of length Ll. Hydrogen diffuses inward by Fick's law, with diffusivity Dd in passivated material. Immobile traps of uniform density Nn each capture one atom instantly and permanently, so a sharp passivation front advances from each end. Here x is the distance from the left end and t the plasma time.

For Cc ≪ Nn the front is slow, and the concentration behind it is approximated by Cc·(1 − x/sp), where sp is the left front's position. In this approximation sq denotes that position at time t, and the fronts meet at t₀ = Nn·Ll²/(8·Dd·Cc). Keeping the full diffusion equation adds a delay smaller than Ll²/(24·Dd), a bound not proved here. All variables are positive.
-/

open Real

namespace HydrogenPassivationOfAPolysiliconChannel

/-- For the linear concentration profile Cc·(1 − x/sp), the Fick flux, −Dd times the derivative with respect to x, equals Dd·Cc/sp, independent of x. -/
theorem flux_of_linear_profile (x Dd Cc sp : ℝ) (hx : 0 < x) (hDd : 0 < Dd) (hCc : 0 < Cc) (hsp : 0 < sp) :
    (-Dd) * deriv (fun x ↦ Cc * (1 - x / sp)) x = Dd * Cc / sp := by
  have hder : HasDerivAt (fun x ↦ Cc * (1 - x / sp)) _ x :=
    (((hasDerivAt_id' _).div_const sp).const_sub 1).const_mul Cc
  rw [hder.deriv]
  ring

/-- The front position sq = √(2·Dd·Cc·t/Nn) satisfies the slow-front equation of motion Nn·sq·d(sq)/dt = Dd·Cc for t > 0. -/
theorem sqrt_time_front_satisfies_slow_front_equation (t Dd Cc Nn sq : ℝ) (ht : 0 < t) (hDd : 0 < Dd) (hCc : 0 < Cc) (hNn : 0 < Nn)
    (esq : sq = √(2 * Dd * Cc * t / Nn)) :
    Nn * sq * deriv (fun t ↦ √(2 * Dd * Cc * t / Nn)) t = Dd * Cc := by
  subst esq
  have hder : HasDerivAt (fun t ↦ √(2 * Dd * Cc * t / Nn)) _ t :=
    (((hasDerivAt_id' _).const_mul (2 * Dd * Cc)).div_const Nn).sqrt (by positivity)
  rw [hder.deriv]
  field_simp

/-- The time Ll²/(24·Dd) equals one third of the ratio Cc/Nn times the slow-front meeting time t₀ = Nn·Ll²/(8·Dd·Cc). -/
theorem delay_bound_in_terms_of_slow_front_time (Dd Cc Nn Ll : ℝ) (hDd : 0 < Dd) (hCc : 0 < Cc) (hNn : 0 < Nn) (hLl : 0 < Ll) :
    Cc / Nn * (Nn * Ll ^ 2 / (8 * Dd * Cc)) / 3 = Ll ^ 2 / (24 * Dd) := by
  field_simp
  ring

end HydrogenPassivationOfAPolysiliconChannel
